import Mathlib

/-!
# The log acceptance ratio of Metropolis-adjusted Langevin moves

A density proportional to Ψ², with Ψ real and positive, is sampled by Langevin moves. Each coordinate is displaced by t times its drift (its component of ∇ ln Ψ) plus Gaussian noise of variance t, where t > 0 is the time step. The move is accepted with probability min(1, r), where r is the ratio of Ψ² at the proposed and current points times the ratio of reverse to forward proposal densities.

For one coordinate, Dl is the displacement, and va and vb are the drifts at the current and proposed points. The variable w stands for the total ln r, whose limiting distribution for many independent, identical blocks of coordinates is taken to be normal, with standard deviation sg and mean −sg²/2. In the example ln Ψ = −z²/4, with drift −z/2, z is the current coordinate, zg the proposed one, and xi the standard normal noise.
-/

open Real

namespace TheLogAcceptanceRatioOfMetropolis

/-- For one coordinate, the exponent of the reverse Gaussian proposal density minus that of the forward one equals −(va + vb)·Dl + t(va² − vb²)/2. -/
theorem reverse_minus_forward_proposal_exponent (Dl va vb t : ℝ) (ht : 0 < t) :
    ((Dl - t * va) ^ 2 - (Dl + t * vb) ^ 2) / (2 * t) = (-(va + vb)) * Dl + t * (va ^ 2 - vb ^ 2) / 2 := by
  field_simp
  ring

/-- For ln Ψ = −z²/4 and the proposal zg = (1 − t/2)z + √t·xi, the three terms of the log acceptance ratio, one from Ψ² and two from the proposal densities, add up to t(z² − zg²)/8. -/
theorem log_acceptance_ratio_for_gaussian (z xi t zg : ℝ) (ht : 0 < t) (ezg : zg = (1 - t / 2) * z + √t * xi) :
    2 * (z ^ 2 / 4 - zg ^ 2 / 4) + (z / 2 + zg / 2) * (zg - z) + t * (z ^ 2 / 4 - zg ^ 2 / 4) / 2 = t * (z ^ 2 - zg ^ 2) / 8 := by
  subst ezg
  ring

/-- Adding w to the exponent of a normal density in w with mean −sg²/2 and variance sg² gives the exponent of a normal density with mean +sg²/2 and the same variance. -/
theorem adding_log_ratio_flips_mean_in_normal_exponent (w sg : ℝ) (hsg : 0 < sg) :
    w - (w + sg ^ 2 / 2) ^ 2 / (2 * sg ^ 2) = (-(w - sg ^ 2 / 2) ^ 2) / (2 * sg ^ 2) := by
  field_simp
  ring

end TheLogAcceptanceRatioOfMetropolis
